import Mathlib

/-!
# Level spacing and radial moments of a Rydberg electron

A nonrelativistic electron is bound to a rigid core of charge Zs, with a Coulomb potential outside the core. In atomic units its energy is E(v) = −Zs²/(2v²), where v is the effective quantum number (principal quantum number minus quantum defect). The symbol s is the difference in v between two levels, and Ls = l(l+1), with l the orbital angular momentum. The theorems take v, Zs, s and Ls positive.

The symbols mom1 and mom2 stand for the radial moments ⟨r⟩ and ⟨r²⟩ at large v. Their closed forms, with remainders of order 1/v and v dropped respectively, enter as hypotheses. Integrating the radial equation by parts gives a recurrence between moments; the theorems check the closed forms against two of its relations, with remainders of order 1/v³ dropped.
-/

open Real

namespace LevelSpacingAndRadialMomentsOf

/-- The level with effective quantum number v + s lies above the level with v by E(v + s) − E(v) = Zs²·s·(2v + s)/(2v²(v + s)²). -/
theorem energy_gap_between_rydberg_levels (s v Zs : ℝ) (hs : 0 < s) (hv : 0 < v) (hZs : 0 < Zs) :
    Zs ^ 2 / (2 * v ^ 2) - Zs ^ 2 / (2 * (v + s) ^ 2) = Zs ^ 2 * s * (2 * v + s) / (2 * v ^ 2 * (v + s) ^ 2) := by
  field_simp
  ring

/-- The mean radius mom1 = (3v² − Ls)/(2Zs) satisfies the moment relation (2Zs²/v²)·mom1 = 3Zs − Ls·Zs/v². -/
theorem mean_radius_satisfies_moment_relation (v Zs Ls mom1 : ℝ) (hv : 0 < v) (hZs : 0 < Zs) (hLs : 0 < Ls)
    (emom1 : mom1 = (3 * v ^ 2 - Ls) / (2 * Zs)) :
    2 * Zs ^ 2 / v ^ 2 * mom1 = 3 * Zs - Ls * Zs / v ^ 2 := by
  subst emom1
  field_simp

/-- The mean square radius mom2 = v²(5v² + 1 − 3Ls)/(2Zs²) and the mean radius mom1 = (3v² − Ls)/(2Zs) satisfy the moment relation (3Zs²/v²)·mom2 = 5Zs·mom1 − 2Ls + 3/2. -/
theorem mean_square_radius_satisfies_moment_relation (v Zs Ls mom1 mom2 : ℝ) (hv : 0 < v) (hZs : 0 < Zs) (hLs : 0 < Ls)
    (emom1 : mom1 = (3 * v ^ 2 - Ls) / (2 * Zs))
    (emom2 : mom2 = v ^ 2 * (5 * v ^ 2 + 1 - 3 * Ls) / (2 * Zs ^ 2)) :
    3 * Zs ^ 2 / v ^ 2 * mom2 = 5 * Zs * mom1 - 2 * Ls + 3 / 2 := by
  subst emom2 emom1
  field_simp
  ring

end LevelSpacingAndRadialMomentsOf
